import Mathlib

/-!
# Posterior mean and maximum-likelihood value in a censored Weibull life test

Devices are tested until they fail or reach a stopping time fixed in advance, with times measured in a fixed reference unit. Given q, lifetimes are independent and exceed t with probability exp(−q·tᵇ), where the Weibull slope b is known and q = η⁻ᵇ encodes the unknown characteristic life η. The prior for q is a gamma density with shape a and rate c, so its mean is a/c. The number of failures is r. The exposure U = Σ tᵢᵇ sums over all devices, with tᵢ the failure or stopping time. The likelihood, proportional to qʳ·exp(−qU), is greatest at q = r/U. The posterior is a gamma density with shape a + r, rate c + U and mean (a + r)/(c + U). The theorems are algebraic identities between these expressions, with a, c, U and r positive real numbers.
-/

open Real

namespace PosteriorMeanAndMaximumLikelihoodValue

/-- The posterior mean (a + r)/(c + U) is the average of the prior mean a/c, with weight c/(c + U), and the maximum-likelihood value r/U, with weight U/(c + U). -/
theorem posterior_mean_is_weighted_average_of_prior_mean_and_mle (a c U r : ℝ) (ha : 0 < a) (hc : 0 < c) (hU : 0 < U) (hr : 0 < r) :
    c / (c + U) * (a / c) + U / (c + U) * (r / U) = (a + r) / (c + U) := by
  field_simp

/-- The posterior mean (a + r)/(c + U) minus the maximum-likelihood value r/U equals (aU − rc)/((c + U)U). -/
theorem posterior_mean_minus_mle (a c U r : ℝ) (ha : 0 < a) (hc : 0 < c) (hU : 0 < U) (hr : 0 < r) :
    (a + r) / (c + U) - r / U = (a * U - r * c) / ((c + U) * U) := by
  field_simp
  ring

end PosteriorMeanAndMaximumLikelihoodValue
